import Mathlib

/-!
# Resonant cross-sections of an electric dipole in terms of wavelength

A small, linear, passive and isotropic particle in vacuum responds to a plane wave as a single electric dipole. The wavelength of the wave is lam, which is positive, and 2π/lam is its wavenumber k. A cross-section is the scattered or absorbed power divided by the incident intensity. Resonance means that the real part of the inverse polarisability is zero. Two resonant cross-sections are taken as given: a lossless particle scatters with 6π/k², and a particle whose ohmic and radiative losses are equal absorbs with 6π/k² times 1/(1 + 1)². The theorems rewrite these two expressions in terms of the wavelength.
-/

open Real

namespace ResonantCrossSectionsOfAnElectric

/-- The resonant scattering cross-section 6π/k² of a lossless electric dipole, with k = 2π/lam, equals 3 lam²/(2π). -/
theorem lossless_resonant_scattering_cross_section_eq (lam : ℝ) (hlam : 0 < lam) :
    6 * π / (2 * π / lam) ^ 2 = 3 * lam ^ 2 / (2 * π) := by
  field_simp
  ring

/-- The resonant absorption cross-section of an electric dipole with equal ohmic and radiative losses equals 3 lam²/(8π). -/
theorem resonant_absorption_cross_section_at_equal_losses_eq (lam : ℝ) (hlam : 0 < lam) :
    6 * π / (2 * π / lam) ^ 2 * (1 / (1 + 1) ^ 2) = 3 * lam ^ 2 / (8 * π) := by
  field_simp
  ring

end ResonantCrossSectionsOfAnElectric
